import Mathlib

/-!
# Level offset and mixing angle in an asymmetric double well

A mass m moves in V(x) = V₀(1 − x²/aᵢ²)², with aᵢ = a(1 + n) for x < 0 and a(1 − n) for x > 0; n is the shape asymmetry, 0 < n < 1. With ω = √(8V₀/(ma²)), s = 16V₀/(3ħω) is the kink action in units of ħ. The wells have frequencies ωᵢ = ω/(1 ± n) and actions sᵢ = s(1 ± n), upper signs for the left well. For large sᵢ, each well's lowest level is taken as ħωᵢ[1/2 − 1/(6sᵢ)] above its bottom.

In the two-level model with level offset d (right minus left) and tunnelling element −ħK, r denotes d/(2ħK). The ground state is cos φ ψ_L + sin φ ψ_R, where ψ_L and ψ_R are the left and right well states. For r > 0 the mixing angle is φ = arctan(1/r)/2.
-/

open Real

namespace LevelOffsetAndMixingAngleIn

/-- In units of ħω, the right well's level (1/2 − 1/(6s(1 − n)))/(1 − n) minus the left well's level (1/2 − 1/(6s(1 + n)))/(1 + n) equals [n/(1 − n²)]·[1 − 2/(3s(1 − n²))]. -/
theorem zero_point_level_difference (s n : ℝ) (hs : 0 < s) (hn : 0 < n) (hne : 1 - n ≠ 0) (hne1 : 6 * s * (1 - n) ≠ 0)
    (hne2 : 1 - n ^ 2 ≠ 0) (hne3 : 3 * s * (1 - n ^ 2) ≠ 0) :
    (1 / 2 - 1 / (6 * s * (1 - n))) / (1 - n) - (1 / 2 - 1 / (6 * s * (1 + n))) / (1 + n) = n / (1 - n ^ 2) * (1 - 2 / (3 * s * (1 - n ^ 2))) := by
  field_simp
  ring

/-- For r > 0, the derivative of the mixing angle φ = arctan(1/r)/2 with respect to the offset ratio r is −1/(2(1 + r²)). -/
theorem mixing_angle_derivative_wrt_offset_ratio (r : ℝ) (hr : 0 < r) :
    deriv (fun r ↦ arctan (1 / r) / 2) r = (-1) / (2 * (1 + r ^ 2)) := by
  have hder : HasDerivAt (fun r ↦ arctan (1 / r) / 2) _ r :=
    ((hasDerivAt_const _ 1).fun_div (hasDerivAt_id' _) (by positivity)).arctan.div_const 2
  rw [hder.deriv]
  field_simp
  ring

end LevelOffsetAndMixingAngleIn
